import Mathlib

/-!
# Orientation-averaged two-photon strength and the circular-to-linear polarisation ratio

Uniformly oriented molecules absorb two photons (electric-dipole coupling, nonresonant second-order perturbation theory). For transition tensor S and unit polarisation vectors u, v, with * denoting conjugation: A = |tr S|², B = ΣS_ab·S*_ab, C = ΣS_ab·S*_ba, p = |u·v|², q = |u·v*|².

Two expressions for the orientation-averaged strength are taken as given. The Cartesian form is dform = (Fc·A+Gc·B+Hc·C)/30, with Fc = 4p−q−1, Gc = 4−p−q, Hc = 4q−p−1. The irreducible form dirr sums isotropic, antisymmetric and symmetric traceless contributions.

The strengths dlin, dcir, dopp belong to parallel linear, co-rotating circular (u = v) and counter-rotating circular (v = u*) light. N0 and N2 are the squared norms of the isotropic and symmetric traceless parts of S. For symmetric S, A = 3·N0 and B = C = N0+N2.

Wherever they occur as variables, p, q, A, B, C, N0, N2 are assumed positive.
-/

open Real

namespace OrientationAveragedTwoPhotonStrengthAnd

/-- The sum of the isotropic, antisymmetric and symmetric traceless contributions to the averaged two-photon strength equals the Cartesian form (Fc·A + Gc·B + Hc·C)/30. -/
theorem irreducible_form_eq_cartesian_form (p q A B C Fc Gc Hc dform dirr : ℝ) (hp : 0 < p) (hq : 0 < q) (hA : 0 < A) (hB : 0 < B)
    (hC : 0 < C) (eFc : Fc = 4 * p - q - 1) (eGc : Gc = 4 - p - q) (eHc : Hc = 4 * q - p - 1)
    (edform : dform = (Fc * A + Gc * B + Hc * C) / 30)
    (edirr : dirr = p / 3 * (A / 3) + (1 - q) / 2 * ((B - C) / 2) / 3 + ((1 + q) / 2 - p / 3) * ((B + C) / 2 - A / 3) / 5) :
    dirr = dform := by
  subst edirr edform eHc eGc eFc
  ring

/-- For parallel linear polarisations (p = q = 1), the Cartesian form gives the strength (2A + 2B + 2C)/30. -/
theorem strength_for_parallel_linear_light (A B C dlin : ℝ) (hA : 0 < A) (hB : 0 < B) (hC : 0 < C)
    (edlin : dlin = ((4 * 1 - 1 - 1) * A + (4 - 1 - 1) * B + (4 * 1 - 1 - 1) * C) / 30) :
    dlin = (2 * A + 2 * B + 2 * C) / 30 := by
  subst edlin
  ring

/-- For co-rotating circular polarisations (p = 0, q = 1), the Cartesian form gives the strength (−2A + 3B + 3C)/30. -/
theorem strength_for_corotating_circular_light (A B C dcir : ℝ) (hA : 0 < A) (hB : 0 < B) (hC : 0 < C)
    (edcir : dcir = ((4 * 0 - 1 - 1) * A + (4 - 0 - 1) * B + (4 * 1 - 0 - 1) * C) / 30) :
    dcir = ((-2) * A + 3 * B + 3 * C) / 30 := by
  subst edcir
  ring

/-- For counter-rotating circular polarisations (p = 1, q = 0), the Cartesian form gives the strength (3A + 3B − 2C)/30. -/
theorem strength_for_counterrotating_circular_light (A B C dopp : ℝ) (hA : 0 < A) (hB : 0 < B) (hC : 0 < C)
    (edopp : dopp = ((4 * 1 - 0 - 1) * A + (4 - 1 - 0) * B + (4 * 0 - 1 - 1) * C) / 30) :
    dopp = (3 * A + 3 * B - 2 * C) / 30 := by
  subst edopp
  ring

/-- For a symmetric transition tensor (C = B), the ratio of the co-rotating circular strength to the nonzero parallel linear strength is (3B − A)/(2B + A). -/
theorem polarisation_ratio_for_symmetric_tensor (A B : ℝ) (hA : 0 < A) (hB : 0 < B)
    (hne : ((4 * 1 - 1 - 1) * A + (4 - 1 - 1) * B + (4 * 1 - 1 - 1) * B) / 30 ≠ 0) :
    ((4 * 0 - 1 - 1) * A + (4 - 0 - 1) * B + (4 * 1 - 0 - 1) * B) / 30 / (((4 * 1 - 1 - 1) * A + (4 - 1 - 1) * B + (4 * 1 - 1 - 1) * B) / 30) = (3 * B - A) / (2 * B + A) := by
  field_simp
  ring

/-- For a symmetric transition tensor, with A = 3·N0 and B = C = N0 + N2, the Cartesian form for parallel linear light equals N0/3 + 2·N2/15. -/
theorem linear_strength_in_irreducible_norms (N0 N2 : ℝ) (hN0 : 0 < N0) (hN2 : 0 < N2) :
    ((4 * 1 - 1 - 1) * (3 * N0) + (4 - 1 - 1) * (N0 + N2) + (4 * 1 - 1 - 1) * (N0 + N2)) / 30 = N0 / 3 + 2 * N2 / 15 := by
  ring

/-- For a symmetric transition tensor, with A = 3·N0 and B = C = N0 + N2, the Cartesian form for co-rotating circular light equals N2/5. -/
theorem circular_strength_in_irreducible_norms (N0 N2 : ℝ) (hN0 : 0 < N0) (hN2 : 0 < N2) :
    ((4 * 0 - 1 - 1) * (3 * N0) + (4 - 0 - 1) * (N0 + N2) + (4 * 1 - 0 - 1) * (N0 + N2)) / 30 = N2 / 5 := by
  ring

/-- With A = 3·N0 and B = N0 + N2, the circular-to-linear ratio (3B − A)/(2B + A) equals 3·N2/(5·N0 + 2·N2). -/
theorem polarisation_ratio_in_irreducible_norms (N0 N2 : ℝ) (hN0 : 0 < N0) (hN2 : 0 < N2) :
    (3 * (N0 + N2) - 3 * N0) / (2 * (N0 + N2) + 3 * N0) = 3 * N2 / (5 * N0 + 2 * N2) := by
  ring

/-- The difference between 3/2 and the circular-to-linear ratio 3·N2/(5·N0 + 2·N2) of a symmetric transition tensor is 15·N0/[2(5·N0 + 2·N2)]. -/
theorem three_halves_minus_polarisation_ratio (N0 N2 : ℝ) (hN0 : 0 < N0) (hN2 : 0 < N2) :
    3 / 2 - 3 * N2 / (5 * N0 + 2 * N2) = 15 * N0 / (2 * (5 * N0 + 2 * N2)) := by
  field_simp
  ring

end OrientationAveragedTwoPhotonStrengthAnd
